import Mathlib

/-!
# Silicon loss through H₂ desorption when SiHCl₃ decomposes on Si(100)

SiHCl₃ decomposes completely on hot Si(100) without an H₂ carrier. From a uniform steady-state layer with coverages θH and θCl, the products HCl, H₂ and SiCl₂ are assumed to desorb at rates k₁·θH·θCl, k₂·θH² and k₃·θCl², with coverage-independent constants and no readsorption.

By atom conservation, the net number of silicon atoms lost per adsorbed molecule (loss) equals the number of H₂ molecules released per adsorbed molecule, g·ug/(1 + 2·g·ug). Here g = k₂/k₁, s3 = k₃/k₁, and ug = θH/θCl is the positive root of the steady-state condition 3·g·ug² + ug − s3 = 0. Further, p = k₂k₃/k₁² = g·s3 and w = √(1 + 12p).

In the Arrhenius laws A·exp(−E/(kb·T)), T is the temperature and kb is Boltzmann's constant. The constants k₁, k₂, k₃ have prefactors Aa, Ab, Ad and activation energies Ea, Eb, Ed, respectively, all temperature-independent.
-/

open Real

namespace SiliconLossThroughHDesorptionWhen

/-- For positive g and s3, inserting the steady-state coverage ratio ug = (w − 1)/(6g), with w = √(1 + 12·g·s3), into the H₂ release per adsorbed molecule g·ug/(1 + 2·g·ug) gives (w − 1)/(2(w + 2)). -/
theorem h2_per_adsorbed_molecule_closed_form (g s3 ug : ℝ) (hg : 0 < g) (hs3 : 0 < s3) (hne : 1 + 2 * g * ug ≠ 0)
    (eug : ug = (√(1 + 12 * g * s3) - 1) / (6 * g)) :
    g * ug / (1 + 2 * g * ug) = (√(1 + 12 * (g * s3)) - 1) / (2 * (√(1 + 12 * (g * s3)) + 2)) := by
  subst eug
  grind

/-- For p > 0 and w = √(1 + 12p), the silicon loss per adsorbed molecule, (w − 1)/(2(w + 2)), equals 6p/((w + 1)(w + 2)). -/
theorem silicon_loss_equivalent_form (p w loss : ℝ) (hp : 0 < p) (ew : w = √(1 + 12 * p))
    (eloss : loss = (w - 1) / (2 * (w + 2))) :
    loss = 6 * p / ((w + 1) * (w + 2)) := by
  subst eloss ew
  grind

/-- If the three desorption rate constants follow Arrhenius laws, the derivative of ln p = ln(k₂k₃/k₁²) with respect to the temperature T is (Eb + Ed − 2·Ea)/(kb·T²). -/
theorem temperature_derivative_of_log_rate_constant_ratio (T kb Ea Eb Ed Aa Ab Ad : ℝ) (hT : 0 < T) (hkb : 0 < kb) (hEa : 0 < Ea) (hEb : 0 < Eb)
    (hEd : 0 < Ed) (hAa : 0 < Aa) (hAb : 0 < Ab) (hAd : 0 < Ad) :
    deriv (fun T ↦ log (Ab * exp ((-Eb) / (kb * T)) * Ad * exp ((-Ed) / (kb * T)) / (Aa * exp ((-Ea) / (kb * T))) ^ 2)) T = (Eb + Ed - 2 * Ea) / (kb * T ^ 2) := by
  have hder : HasDerivAt (fun T ↦ log (Ab * exp ((-Eb) / (kb * T)) * Ad * exp ((-Ed) / (kb * T)) / (Aa * exp ((-Ea) / (kb * T))) ^ 2)) _ T :=
    ((((((hasDerivAt_const _ (-Eb)).fun_div ((hasDerivAt_id' _).const_mul kb) (by positivity)).exp.const_mul Ab).mul_const Ad).fun_mul ((hasDerivAt_const _ (-Ed)).fun_div ((hasDerivAt_id' _).const_mul kb) (by positivity)).exp).fun_div ((((hasDerivAt_const _ (-Ea)).fun_div ((hasDerivAt_id' _).const_mul kb) (by positivity)).exp.const_mul Aa).fun_pow 2) (by positivity)).log (by positivity)
  rw [hder.deriv]
  field_simp
  ring

end SiliconLossThroughHDesorptionWhen
